import Mathlib

/-!
# Peak field of a tunnel junction with an undoped gap

A model InP tunnel junction has uniformly doped n and p sides separated by an undoped gap of thickness s. Assume the one-dimensional depletion approximation, fully ionised dopants, uniform permittivity ep, sides thicker than their depleted parts and a fixed junction potential Vs. The elementary charge is q. Na denotes the reduced doping concentration, 1/Na = 1/N_A + 1/N_D, where N_A and N_D are the acceptor and donor concentrations.

Without a gap, the depletion width is W₀ = √(2·ep·Vs/(q·Na)), and Gauss's law gives the peak field magnitude F₀ = q·Na·W₀/ep. With a gap, the field profile is a trapezoid of area Vs, and its peak F obeys F/F₀ = √(1 + u²) − u, where u = s/W₀ is the gap thickness in units of W₀. These expressions are taken as given.
-/

open Real

namespace PeakFieldOfATunnelJunction

/-- For positive Na, ep, q and Vs, the peak field q·Na·W₀/ep of the junction without a gap equals 2·Vs/W₀, where W₀ = √(2·ep·Vs/(q·Na)). -/
theorem gapless_peak_field_eq_twice_potential_div_width (Na ep q Vs : ℝ) (hNa : 0 < Na) (hep : 0 < ep) (hq : 0 < q) (hVs : 0 < Vs) :
    q * Na * √(2 * ep * Vs / (q * Na)) / ep = 2 * Vs / √(2 * ep * Vs / (q * Na)) := by
  grind

/-- For u > 0, the derivative of the field ratio √(1 + u²) − u with respect to the relative gap thickness u is u/√(1 + u²) − 1. -/
theorem deriv_field_ratio_wrt_relative_gap (u : ℝ) (hu : 0 < u) :
    deriv (fun u ↦ √(1 + u ^ 2) - u) u = u / √(1 + u ^ 2) - 1 := by
  have hder : HasDerivAt (fun u ↦ √(1 + u ^ 2) - u) _ u :=
    ((((hasDerivAt_id' _).fun_pow 2).const_add 1).sqrt (by positivity)).fun_sub (hasDerivAt_id' _)
  rw [hder.deriv]
  ring

end PeakFieldOfATunnelJunction
